import Mathlib

/-!
# Purging a glovebox with incomplete mixing and impure nitrogen

A glovebox with free gas volume vol is purged with nitrogen that contains a trace of oxygen. The gas is ideal, temperature and pressure are uniform and constant, and no gas is produced, consumed, adsorbed or released inside. The supply enters at the constant volumetric flow flow, stated at box conditions. A fraction 1/km of it enters a uniform region that fills vol; the rest goes straight to the outlet along a path of zero volume, and the two streams join there. The constant km is the mixing factor.

All compositions are oxygen mole fractions: c0 in the region at the start, cs in the supply, sol in the region at time tt, and cout in the joined stream at the outlet. The time tt is counted from the start of the flow, and tau0 = km·vol/flow is the time constant.
-/

open Real

namespace PurgingAGloveboxWithIncompleteMixing

/-- The oxygen mole fraction cs + (c0 − cs)·exp(−tt/tau0) changes in time at the rate −flow/(km·vol) times its excess over the supply value. -/
theorem exponential_decay_satisfies_mixed_region_balance (c0 cs vol flow km tt tau0 sol : ℝ) (hc0 : 0 < c0) (hcs : 0 < cs) (hvol : 0 < vol)
    (hflow : 0 < flow) (hkm : 0 < km) (htt : 0 < tt) (etau0 : tau0 = km * vol / flow)
    (esol : sol = cs + (c0 - cs) * exp ((-tt) / tau0)) :
    deriv (fun tt ↦ cs + (c0 - cs) * exp ((-tt) / (km * vol / flow))) tt = (-(flow / (km * vol))) * (sol - cs) := by
  subst esol etau0
  have hder : HasDerivAt (fun tt ↦ cs + (c0 - cs) * exp ((-tt) / (km * vol / flow))) _ tt :=
    (((hasDerivAt_id' _).fun_neg.div_const (km * vol / flow)).exp.const_mul (c0 - cs)).const_add cs
  rw [hder.deriv]
  field_simp
  ring

/-- At time zero, the exponential expression for the oxygen mole fraction in the mixed region equals the initial value c0. -/
theorem exponential_decay_starts_at_initial_composition (c0 cs vol flow km : ℝ) (hc0 : 0 < c0) (hcs : 0 < cs) (hvol : 0 < vol) (hflow : 0 < flow)
    (hkm : 0 < km) :
    cs + (c0 - cs) * exp ((-0) / (km * vol / flow)) = c0 := by
  norm_num

/-- For the exponential course of the oxygen mole fraction in the mixed region, vol times its time derivative equals the oxygen volume flow entering with the supply minus that leaving at the outlet. The outlet mole fraction is cs + (sol − cs)/km. -/
theorem exponential_decay_satisfies_whole_box_balance (c0 cs vol flow km tt tau0 sol cout : ℝ) (hc0 : 0 < c0) (hcs : 0 < cs) (hvol : 0 < vol)
    (hflow : 0 < flow) (hkm : 0 < km) (htt : 0 < tt) (etau0 : tau0 = km * vol / flow)
    (esol : sol = cs + (c0 - cs) * exp ((-tt) / tau0)) (ecout : cout = cs + (sol - cs) / km) :
    vol * deriv (fun tt ↦ cs + (c0 - cs) * exp ((-tt) / (km * vol / flow))) tt = flow * cs - flow * cout := by
  subst ecout esol etau0
  have hder : HasDerivAt (fun tt ↦ cs + (c0 - cs) * exp ((-tt) / (km * vol / flow))) _ tt :=
    (((hasDerivAt_id' _).fun_neg.div_const (km * vol / flow)).exp.const_mul (c0 - cs)).const_add cs
  rw [hder.deriv]
  field_simp
  ring

end PurgingAGloveboxWithIncompleteMixing
